import Mathlib

/-!
# Critical thickness of a high-permittivity phase in a columnar thin film

A film of identical columnar grains (inscribed diameter ds) takes a high-permittivity phase H or a low-permittivity phase L. The constant free-energy differences are Δg = g_H−g_L per volume, Gs = Γ_L−Γ_H per film area (both faces summed), and ys = γ_LL−γ_HH per grain-boundary area. For net excess δ = Δg−2·ys/ds > 0, the all-H and all-L films have equal free energy at thickness h_c = Gs/δ. A grain with two H skins, each of thickness ts, and an L core has two walls, each costing ss per area; it ties with the all-H grain at thickness h_s = 2·ts+2·ss/δ. Doping is assumed to give Δg = Δg₀(1−xs/xz), where xs is the dopant fraction and xz the fraction at which Δg vanishes.

The symbol gs means δ in the first theorem, Δg in the second and Δg₀ in the third. All variables are positive.
-/

open Real

namespace CriticalThicknessOfAHighPermittivity

/-- With gs the net excess δ, the critical thickness h_c = Gs/gs minus the core-switching thickness h_s = 2·ts + 2·ss/gs equals 2(σ* − ss)/gs, where σ* = Gs/2 − gs·ts. -/
theorem critical_thickness_sub_core_switch_thickness (ts Gs ss gs : ℝ) (hts : 0 < ts) (hGs : 0 < Gs) (hss : 0 < ss) (hgs : 0 < gs) :
    Gs / gs - (2 * ts + 2 * ss / gs) = 2 * (Gs / 2 - gs * ts - ss) / gs := by
  field_simp
  ring

/-- With gs the bulk difference Δg, the ratio δ/Gs, which is 1/h_c when δ > 0, equals (1 − d*/ds)/h_∞. Here d* = 2·ys/gs, and h_∞ = Gs/gs is the critical thickness without grain boundaries. -/
theorem inverse_critical_thickness_in_terms_of_grain_diameter (ds Gs gs ys : ℝ) (hds : 0 < ds) (hGs : 0 < Gs) (hgs : 0 < gs) (hys : 0 < ys) :
    (gs - 2 * ys / ds) / Gs = (1 - 2 * ys / gs / ds) / (Gs / gs) := by
  field_simp

/-- With gs the undoped bulk difference Δg₀, the ratio δ/Gs of the doped film, which is 1/h_c when δ > 0, is linear in the dopant fraction xs. It equals gs·(x* − xs)/(xz·Gs), where x* = xz·(1 − 2·ys/(ds·gs)). -/
theorem inverse_critical_thickness_linear_in_dopant_fraction (ds Gs gs ys xs xz : ℝ) (hds : 0 < ds) (hGs : 0 < Gs) (hgs : 0 < gs) (hys : 0 < ys)
    (hxs : 0 < xs) (hxz : 0 < xz) :
    (gs * (1 - xs / xz) - 2 * ys / ds) / Gs = gs * (xz * (1 - 2 * ys / (ds * gs)) - xs) / (xz * Gs) := by
  field_simp
  ring

end CriticalThicknessOfAHighPermittivity
